import Mathlib

/-!
# Displacement plateau of a proton on a randomly capped hydroxyl chain

A proton hops at rate Γ per direction between neighbouring available sites of an infinite chain with spacing a. Each site is independently available with probability p (0<p<1), otherwise permanently capped and impassable; q=1−p. All available starts are equally likely. A segment is a run of n available sites between caps.

The following formulas are taken as given. The sums Sₛ=Σnˢpⁿ⁻¹ over n≥1 obey S₀=1/q and Sₛ₊₁=d(pSₛ)/dp. The starting segment has length moments ⟨nˢ⟩=q²Sₛ₊₁, in particular ⟨n⟩=(1+p)/q, ⟨n²⟩=(1+4p+p²)/q² and ⟨n⁴⟩=(1+26p+66p²+26p³+p⁴)/q⁴. Within a segment, the mean square displacement approaches the plateau a²(n²−1)/6, and its shortfall from this plateau has the time integral a²(n⁴−1)/(60Γ).

In a regular comparison pattern every m-th site is capped (integer m≥3), giving capped fraction 1/m and segments of m−1 sites. The theorems treat m as a real number.
-/

open Real

namespace DisplacementPlateauOfAProtonOn

/-- The derivative of pS₀ = p/(1 − p) with respect to p is 1/(1 − p)², the closed form of S₁. -/
theorem first_length_sum_by_differentiation (p : ℝ) (hp : 0 < p) (hne : 1 - p ≠ 0) (hne1 : (1 - p) ^ 2 ≠ 0) :
    deriv (fun p ↦ p / (1 - p)) p = 1 / (1 - p) ^ 2 := by
  have hder : HasDerivAt (fun p ↦ p / (1 - p)) _ p :=
    (hasDerivAt_id' _).fun_div ((hasDerivAt_id' _).const_sub 1) hne
  rw [hder.deriv]
  ring

/-- The derivative of pS₁ = p/(1 − p)² with respect to p is (1 + p)/(1 − p)³, the closed form of S₂. -/
theorem second_length_sum_by_differentiation (p : ℝ) (hp : 0 < p) (hne : (1 - p) ^ 2 ≠ 0) (hne1 : (1 - p) ^ 3 ≠ 0) :
    deriv (fun p ↦ p / (1 - p) ^ 2) p = (1 + p) / (1 - p) ^ 3 := by
  have hder : HasDerivAt (fun p ↦ p / (1 - p) ^ 2) _ p :=
    (hasDerivAt_id' _).fun_div (((hasDerivAt_id' _).const_sub 1).fun_pow 2) hne
  rw [hder.deriv]
  grind

/-- With ⟨n²⟩ = (1 + 4p + p²)/(1 − p)², the plateau averaged over starts, (⟨n²⟩ − 1)/6 in units of a², equals p/(1 − p)². -/
theorem plateau_from_second_moment (p : ℝ) (hp : 0 < p) (hne : (1 - p) ^ 2 ≠ 0) :
    ((1 + 4 * p + p ^ 2) / (1 - p) ^ 2 - 1) / 6 = p / (1 - p) ^ 2 := by
  grind

/-- With (1 + p)/(1 − p)² as the mean of n² when segments rather than starts are counted equally, the averaged plateau in units of a² equals p(3 − p)/(6(1 − p)²). -/
theorem plateau_with_segments_weighted_equally (p : ℝ) (hp : 0 < p) (hne : (1 - p) ^ 2 ≠ 0) (hne1 : 6 * (1 - p) ^ 2 ≠ 0) :
    ((1 + p) / (1 - p) ^ 2 - 1) / 6 = p * (3 - p) / (6 * (1 - p) ^ 2) := by
  grind

/-- With the mean length ⟨n⟩ = (1 + p)/(1 − p) of the starting segment, (⟨n⟩² − 1)/4 equals p/(1 − p)², the plateau averaged over starts in units of a². -/
theorem plateau_in_terms_of_mean_length (p : ℝ) (hp : 0 < p) (hne : 1 - p ≠ 0) (hne1 : (1 - p) ^ 2 ≠ 0) :
    (((1 + p) / (1 - p)) ^ 2 - 1) / 4 = p / (1 - p) ^ 2 := by
  field_simp
  ring

/-- With the given expressions for ⟨n²⟩ and ⟨n⟩, the variance ⟨n²⟩ − ⟨n⟩² of the number of sites in the starting segment equals 2p/(1 − p)². -/
theorem variance_of_starting_segment_length (p : ℝ) (hp : 0 < p) (hne : (1 - p) ^ 2 ≠ 0) (hne1 : 1 - p ≠ 0) :
    (1 + 4 * p + p ^ 2) / (1 - p) ^ 2 - ((1 + p) / (1 - p)) ^ 2 = 2 * p / (1 - p) ^ 2 := by
  field_simp
  ring

/-- With the given expression for ⟨n⁴⟩, the time-integrated shortfall from the plateau averaged over starts, (⟨n⁴⟩ − 1)/60 in units of a²/Γ, equals p(1 + p)²/(2(1 − p)⁴). -/
theorem integrated_shortfall_from_fourth_moment (p : ℝ) (hp : 0 < p) (hne : (1 - p) ^ 4 ≠ 0) (hne1 : 2 * (1 - p) ^ 4 ≠ 0) :
    ((1 + 26 * p + 66 * p ^ 2 + 26 * p ^ 3 + p ^ 4) / (1 - p) ^ 4 - 1) / 60 = p * (1 + p) ^ 2 / (2 * (1 - p) ^ 4) := by
  grind

/-- At capped fraction 1/m, the plateau (1 − 1/m)m² for independent caps divided by the plateau ((m − 1)² − 1)/6 for regular caps, both in units of a², equals 6(m − 1)/(m − 2). -/
theorem plateau_ratio_independent_to_regular_caps (m : ℝ) (hm : 0 < m) (hne : ((m - 1) ^ 2 - 1) / 6 ≠ 0) (hne1 : m - 2 ≠ 0) :
    (1 - 1 / m) * m ^ 2 / (((m - 1) ^ 2 - 1) / 6) = 6 * (m - 1) / (m - 2) := by
  grind

end DisplacementPlateauOfAProtonOn
